import Mathlib

/-!
# Elastic field and energy of a coherent dilatational inclusion

A coherent inclusion sits in an infinite, isotropic, linear elastic matrix with the same elastic moduli and no applied loads. Cut free, it would differ from the matrix by the uniform linear misfit strain q, taken positive. G is the shear modulus, nu Poisson's ratio, lam the first Lamé constant, Kb the bulk modulus and Yb Young's modulus. g is the trace of the total strain inside the inclusion, measured from the unstrained matrix.

For a spherical inclusion of radius Rs, al is the ratio of the constrained linear strain inside to q. uo is the radial displacement in the matrix at distance r from the centre, and win is the elastic energy stored inside the sphere per unit volume of the sphere.
-/

open Real

namespace ElasticFieldAndEnergyOfA

/-- The ratio of three times the bulk modulus to lam + 2G equals (1 + nu)/(1 − nu). -/
theorem three_bulk_modulus_div_lam_add_two_shear_modulus (G nu lam Kb : ℝ) (hG : 0 < G) (hnu : 0 < nu) (hne : 1 - 2 * nu ≠ 0)
    (hne1 : lam + 2 * G ≠ 0) (hne2 : 1 - nu ≠ 0) (elam : lam = 2 * G * nu / (1 - 2 * nu))
    (eKb : Kb = lam + 2 * G / 3) :
    3 * Kb / (lam + 2 * G) = (1 + nu) / (1 - nu) := by
  subst eKb elam
  grind

/-- With the total strain trace g = q(1 + nu)/(1 − nu), Hooke's law gives the stress trace inside the inclusion as −2 Yb q/(1 − nu). -/
theorem stress_trace_inside_inclusion (G q nu lam Kb Yb g : ℝ) (hG : 0 < G) (hq : 0 < q) (hnu : 0 < nu) (hne : 1 - 2 * nu ≠ 0)
    (hne1 : 1 - nu ≠ 0) (elam : lam = 2 * G * nu / (1 - 2 * nu)) (eKb : Kb = lam + 2 * G / 3)
    (eYb : Yb = 2 * G * (1 + nu)) (eg : g = q * (1 + nu) / (1 - nu)) :
    3 * Kb * (g - 3 * q) = (-2) * Yb * q / (1 - nu) := by
  subst eg eYb eKb elam
  field_simp
  ring

/-- In the matrix around the sphere, the radial strain, which is the derivative of the radial displacement with respect to r, equals −2 uo/r. -/
theorem radial_strain_outside_sphere (q r Rs nu al uo : ℝ) (hq : 0 < q) (hr : 0 < r) (hRs : 0 < Rs) (hnu : 0 < nu)
    (hne : 3 * (1 - nu) ≠ 0) (eal : al = (1 + nu) / (3 * (1 - nu)))
    (euo : uo = al * q * Rs ^ 3 / r ^ 2) :
    deriv (fun r ↦ (1 + nu) / (3 * (1 - nu)) * q * Rs ^ 3 / r ^ 2) r = (-2) * uo / r := by
  subst euo eal
  have hder : HasDerivAt (fun r ↦ (1 + nu) / (3 * (1 - nu)) * q * Rs ^ 3 / r ^ 2) _ r :=
    (hasDerivAt_const _ ((1 + nu) / (3 * (1 - nu)) * q * Rs ^ 3)).fun_div ((hasDerivAt_id' _).fun_pow 2) (by positivity)
  rw [hder.deriv]
  field_simp
  ring

/-- The elastic energy density in the matrix, G times the sum of the squared principal strains, equals 6 G al² q² Rs⁶/r⁶. -/
theorem energy_density_outside_sphere (G q r Rs nu al uo : ℝ) (hG : 0 < G) (hq : 0 < q) (hr : 0 < r) (hRs : 0 < Rs)
    (hnu : 0 < nu) (hne : 3 * (1 - nu) ≠ 0) (eal : al = (1 + nu) / (3 * (1 - nu)))
    (euo : uo = al * q * Rs ^ 3 / r ^ 2) :
    G * ((deriv (fun r ↦ (1 + nu) / (3 * (1 - nu)) * q * Rs ^ 3 / r ^ 2) r) ^ 2 + 2 * (uo / r) ^ 2) = 6 * G * al ^ 2 * q ^ 2 * Rs ^ 6 / r ^ 6 := by
  subst euo eal
  have hder : HasDerivAt (fun r ↦ (1 + nu) / (3 * (1 - nu)) * q * Rs ^ 3 / r ^ 2) _ r :=
    (hasDerivAt_const _ ((1 + nu) / (3 * (1 - nu)) * q * Rs ^ 3)).fun_div ((hasDerivAt_id' _).fun_pow 2) (by positivity)
  rw [hder.deriv]
  grind

/-- The elastic energy inside the sphere per unit of its volume, (9/2) Kb (1 − al)² q², equals 4G(1 + nu)(1 − 2nu)q²/(3(1 − nu)²). -/
theorem energy_inside_sphere_per_volume (G q nu lam Kb al win : ℝ) (hG : 0 < G) (hq : 0 < q) (hnu : 0 < nu)
    (hne : 1 - 2 * nu ≠ 0) (hne1 : 3 * (1 - nu) ≠ 0) (hne2 : 3 * (1 - nu) ^ 2 ≠ 0)
    (elam : lam = 2 * G * nu / (1 - 2 * nu)) (eKb : Kb = lam + 2 * G / 3)
    (eal : al = (1 + nu) / (3 * (1 - nu))) (ewin : win = 9 * Kb * (1 - al) ^ 2 * q ^ 2 / 2) :
    win = 4 * G * (1 + nu) * (1 - 2 * nu) * q ^ 2 / (3 * (1 - nu) ^ 2) := by
  subst ewin eal eKb elam
  grind

end ElasticFieldAndEnergyOfA
